import Mathlib

/-!
# Intrinsic coercive field of a uniaxial ferroelectric

A uniaxial nitride ferroelectric film has uniform polarisation P along its c axis. At fixed temperature and fixed mechanical conditions, its energy density without a field is −a·P²/2 + b·P⁴/4, up to a constant, with a, b > 0. Psat = √(a/b) is the magnitude of P at the two zero-field minima, and the barrier density is the energy density at P = 0 minus that at a minimum.

A reversed field of magnitude F adds F·P to the energy density. The film starts at P = +Psat, F is raised slowly, and thermal activation is left out. The intrinsic coercive field is the value of F at which the initial minimum disappears. The variable x is the scaled polarisation P/Psat.
-/

open Real

namespace IntrinsicCoerciveFieldOfAUniaxial

/-- The barrier density a²/(4b) equals a·Psat²/4. -/
theorem barrier_density_in_terms_of_polarisation (a b Psat : ℝ) (ha : 0 < a) (hb : 0 < b) (ePsat : Psat = √(a / b)) :
    a ^ 2 / (4 * b) = a * Psat ^ 2 / 4 := by
  subst ePsat
  rw [Real.sq_sqrt (by positivity)]
  ring

/-- The expression 2a·Psat/(3√3) for the intrinsic coercive field equals 8/(3√3) times the barrier density a²/(4b) divided by Psat. -/
theorem coercive_field_in_terms_of_barrier_density (a b Psat : ℝ) (ha : 0 < a) (hb : 0 < b) (ePsat : Psat = √(a / b)) :
    2 * a * Psat / (3 * √3) = 8 * (a ^ 2 / (4 * b)) / (3 * √3 * Psat) := by
  subst ePsat
  grind

/-- At the reversed field F = 2a·Psat/(3√3), the derivative of the energy density with respect to P, divided by a·Psat, factorises as (x − 1/√3)²(x + 2/√3). -/
theorem energy_slope_factorisation_at_coercive_field (x : ℝ) :
    x ^ 3 - x + 2 / (3 * √3) = (x - 1 / √3) ^ 2 * (x + 2 / √3) := by
  grind

end IntrinsicCoerciveFieldOfAUniaxial
